import Mathlib

/-!
# Scalar and vector light shifts of an alkali ground state

An alkali ground level F (nuclear spin Iq) sees light of angular frequency ω, detuned by Δ₁, Δ₂ from the D1, D2 lines at ω₁, ω₂. The detunings far exceed the linewidth Γ and the excited hyperfine splittings. Second-order perturbation theory without counter-rotating terms gives the shift A[(2+Pgm)/Δ₂ + (1−Pgm)/Δ₁]. Here A is proportional to one beam's intensity, P is the degree of circular polarisation, m the magnetic quantum number, and g = [F(F+1)+3/4−Iq(Iq+1)]/[F(F+1)] the Landé factor.

Df = ω₂−ω₁ is the fine-structure splitting and Dl = ω−(2ω₁+ω₂)/3, so Δ₁ = Dl+Df/3 and Δ₂ = Dl−2Df/3. In the first theorem only, Dl is the detuning from one line, and eta is an excited hyperfine level's angular-frequency offset above that line.

In the last theorem xi = Δ₁/Df, and two equally intense counter-propagating beams with crossed linear polarisations resonantly drive the Raman transition m = −9/2 → −7/2 (Iq = 4, F = 9/2).
-/

open Real

namespace ScalarAndVectorLightShiftsOf

/-- For positive, unequal Dl and eta, the reciprocal detuning from an excited hyperfine level exceeds the reciprocal detuning from its line by the signed amount eta/(Dl(Dl − eta)). -/
theorem hyperfine_correction_to_reciprocal_detuning (Dl eta : ℝ) (hDl : 0 < Dl) (heta : 0 < eta) (hne : Dl - eta ≠ 0)
    (hne1 : Dl * (Dl - eta) ≠ 0) :
    1 / (Dl - eta) - 1 / Dl = eta / (Dl * (Dl - eta)) := by
  field_simp
  ring

/-- For the level F = Iq + 1/2 with Iq > 0, the expression for the Landé factor reduces to 2/(2Iq + 1). -/
theorem lande_factor_upper_hyperfine_level (Iq : ℝ) (hIq : 0 < Iq) :
    ((Iq + 1 / 2) * (Iq + 3 / 2) + 3 / 4 - Iq * (Iq + 1)) / ((Iq + 1 / 2) * (Iq + 3 / 2)) = 2 / (2 * Iq + 1) := by
  field_simp
  ring

/-- For the level F = Iq − 1/2 with Iq > 0 and F ≠ 0, the expression for the Landé factor reduces to −2/(2Iq + 1). -/
theorem lande_factor_lower_hyperfine_level (Iq : ℝ) (hIq : 0 < Iq) (hne : (Iq - 1 / 2) * (Iq + 1 / 2) ≠ 0) :
    ((Iq - 1 / 2) * (Iq + 1 / 2) + 3 / 4 - Iq * (Iq + 1)) / ((Iq - 1 / 2) * (Iq + 1 / 2)) = (-2) / (2 * Iq + 1) := by
  grind

/-- For Dl > 0 and off resonance, the scalar light shift in units of A, 2/Δ₂ + 1/Δ₁, equals 3Dl/(Δ₁Δ₂). -/
theorem scalar_shift_of_both_lines (Dl Df : ℝ) (hDl : 0 < Dl) (hDf : 0 < Df) (hne : Dl - 2 * Df / 3 ≠ 0)
    (hne1 : (Dl + Df / 3) * (Dl - 2 * Df / 3) ≠ 0) :
    2 / (Dl - 2 * Df / 3) + 1 / (Dl + Df / 3) = 3 * Dl / ((Dl + Df / 3) * (Dl - 2 * Df / 3)) := by
  grind

/-- For Dl > 0 and off resonance, the coefficient of A·Pgm in the light shift, 1/Δ₂ − 1/Δ₁, equals Df/(Δ₁Δ₂). -/
theorem vector_shift_coefficient_of_both_lines (Dl Df : ℝ) (hDl : 0 < Dl) (hDf : 0 < Df) (hne : Dl - 2 * Df / 3 ≠ 0)
    (hne1 : (Dl + Df / 3) * (Dl - 2 * Df / 3) ≠ 0) :
    1 / (Dl - 2 * Df / 3) - 1 / (Dl + Df / 3) = Df / ((Dl + Df / 3) * (Dl - 2 * Df / 3)) := by
  grind

/-- For Dl > 0 and off resonance, the ratio of the vector coefficient 1/Δ₂ − 1/Δ₁ to the scalar coefficient 2/Δ₂ + 1/Δ₁ is Df/(3Dl). -/
theorem vector_to_scalar_coefficient_ratio (Dl Df : ℝ) (hDl : 0 < Dl) (hDf : 0 < Df)
    (hne : 2 / (Dl - 2 * Df / 3) + 1 / (Dl + Df / 3) ≠ 0) (hne1 : Dl - 2 * Df / 3 ≠ 0) :
    (1 / (Dl - 2 * Df / 3) - 1 / (Dl + Df / 3)) / (2 / (Dl - 2 * Df / 3) + 1 / (Dl + Df / 3)) = Df / (3 * Dl) := by
  grind

/-- Between the lines, take the scattering rate 2[2/(1 − xi)² + 1/xi²] in units of AΓ/(ħDf²) and the Raman Rabi frequency 2/(3xi(1 − xi)) in units of A/(ħDf). Their ratio, in units of Γ/Df, is 3[2xi/(1 − xi) + (1 − xi)/xi]. -/
theorem scattering_rate_over_raman_rabi_frequency (xi : ℝ) (hxi : 0 < xi) (hne : 2 / (3 * xi * (1 - xi)) ≠ 0) (hne1 : (1 - xi) ^ 2 ≠ 0)
    (hne2 : 3 * xi * (1 - xi) ≠ 0) (hne3 : 1 - xi ≠ 0) :
    2 * (2 / (1 - xi) ^ 2 + 1 / xi ^ 2) / (2 / (3 * xi * (1 - xi))) = 3 * (2 * xi / (1 - xi) + (1 - xi) / xi) := by
  field_simp

end ScalarAndVectorLightShiftsOf
